import Mathlib

/-!
# Static COHSEX band-gap correction of an insulator: algebraic steps

An insulator with electronic dielectric constant ei is treated in static COHSEX (screened exchange plus Coulomb hole), to first order in fixed Kohn–Sham orbitals. The screened interaction is W = vb/ei + (1 − 1/ei)·ws, with vb the bare Coulomb interaction and ws assumed short-ranged. The symbols dX, dS and dV are conduction-edge minus valence-edge expectation values of Fock exchange, the COHSEX operator of ws, and the Kohn–Sham exchange-correlation potential. The gap correction is dX/ei + (1 − 1/ei)·dS − dV; the unrelaxed Fock gap exceeds the Kohn–Sham gap by dX − dV.

A site model takes an occupied orbital ∝ exp(−r²/2ℓ²), an empty orbital ∝ z·exp(−r²/2ℓ²), and ws ∝ exp(−kr)/r. With wave number q, t = qℓ and y = kℓ, dS is proportional to the integral over t > 0 of t²/(t² + y²)·(1 − t²/6)·exp(−t²/2).
-/

open Real

namespace StaticCohsexBandGapCorrectionOf

/-- For a positive dielectric constant ei, the screened interaction minus the bare one equals (1 − 1/ei) times the short-range interaction minus the bare one. -/
theorem screened_minus_bare_interaction_factorizes (ei vb ws : ℝ) (hei : 0 < ei) :
    vb / ei + (1 - 1 / ei) * ws - vb = (1 - 1 / ei) * (ws - vb) := by
  ring

/-- For a positive dielectric constant ei, the expression for the first-order gap correction equals the difference dX − dV between the Fock and Kohn–Sham gaps divided by ei, plus (1 − 1/ei) times the mismatch dS − dV. -/
theorem gap_correction_eq_fock_term_add_short_range_mismatch (ei dX dS dV : ℝ) (hei : 0 < ei) :
    dX / ei + (1 - 1 / ei) * dS - dV = (dX - dV) / ei + (1 - 1 / ei) * (dS - dV) := by
  ring

/-- For positive t and y, the factor multiplying the Gaussian in the site-model integral for dS equals the polynomial 1 + (y² − t²)/6 minus the Lorentzian term y²(1 + y²/6)/(t² + y²). -/
theorem site_model_integrand_factor_partial_fractions (t y : ℝ) (ht : 0 < t) (hy : 0 < y) :
    t ^ 2 / (t ^ 2 + y ^ 2) * (1 - t ^ 2 / 6) = 1 + (y ^ 2 - t ^ 2) / 6 - y ^ 2 * (1 + y ^ 2 / 6) / (t ^ 2 + y ^ 2) := by
  field_simp
  ring

end StaticCohsexBandGapCorrectionOf
